import Mathlib

/-!
# Concentration polarisation and salt rejection in nanofiltration

A dilute salt solution is filtered in steady state through a membrane behind a polarisation film of thickness δ. Salt crosses the film by flow and diffusion, and the membrane by solution-diffusion.

J is the water flux towards the permeate, D the salt diffusivity, k = D/δ the mass-transfer coefficient and B the membrane's salt permeability; B and k are independent of J. The coordinate z is the distance from the film's bulk edge towards the membrane. The salt concentrations are cb in the bulk feed, cp in the permeate and prof = cp + (cb − cp)·exp(Jz/D) at z. Ro is the observed rejection 1 − cp/cb, whose leak ratio (1 − Ro)/Ro equals (B/J)·exp(J/k) in this model. cpo and cmo are the permeate and membrane-surface concentrations calculated from Ro. J, D, k, B, cb and cp are positive.
-/

open Real

namespace ConcentrationPolarisationAndSaltRejectionIn

/-- For the profile c(z) = cp + (cb − cp)·exp(Jz/D), the convective plus diffusive salt flux J·c − D·dc/dz at any z > 0 equals J·cp, the salt flux into the permeate. -/
theorem exponential_profile_satisfies_film_salt_balance (J D z cb cp prof : ℝ) (hJ : 0 < J) (hD : 0 < D) (hz : 0 < z) (hcb : 0 < cb)
    (hcp : 0 < cp) (eprof : prof = cp + (cb - cp) * exp (J * z / D)) :
    J * prof - D * deriv (fun z ↦ cp + (cb - cp) * exp (J * z / D)) z = J * cp := by
  subst eprof
  have hder : HasDerivAt (fun z ↦ cp + (cb - cp) * exp (J * z / D)) _ z :=
    ((((hasDerivAt_id' _).const_mul J).div_const D).exp.const_mul (cb - cp)).const_add cp
  rw [hder.deriv]
  field_simp
  ring

/-- At the bulk edge of the film, z = 0, the exponential profile takes the bulk concentration cb. -/
theorem profile_equals_bulk_concentration_at_film_edge (J D cb cp : ℝ) (hJ : 0 < J) (hD : 0 < D) (hcb : 0 < cb) (hcp : 0 < cp) :
    cp + (cb - cp) * exp (J * 0 / D) = cb := by
  norm_num

/-- With Ro = 1/(1 + (B/J)·exp(J/k)), the permeate concentration cpo = cb·(1 − Ro) and the membrane-surface concentration cmo = cpo + (cb − cpo)·exp(J/k) satisfy the solution-diffusion balance J·cpo = B·(cmo − cpo). -/
theorem rejection_formula_satisfies_membrane_balance (J k B cb Ro cpo cmo : ℝ) (hJ : 0 < J) (hk : 0 < k) (hB : 0 < B) (hcb : 0 < cb)
    (eRo : Ro = 1 / (1 + B / J * exp (J / k))) (ecpo : cpo = cb * (1 - Ro))
    (ecmo : cmo = cpo + (cb - cpo) * exp (J / k)) :
    J * cpo = B * (cmo - cpo) := by
  subst ecmo ecpo eRo
  field_simp
  ring

/-- At constant B and k, the derivative of the logarithm of the leak ratio (B/J)·exp(J/k) with respect to the water flux J is 1/k − 1/J. -/
theorem derivative_of_log_leak_ratio_with_respect_to_flux (J k B : ℝ) (hJ : 0 < J) (hk : 0 < k) (hB : 0 < B) :
    deriv (fun J ↦ log (B / J * exp (J / k))) J = 1 / k - 1 / J := by
  have hder : HasDerivAt (fun J ↦ log (B / J * exp (J / k))) _ J :=
    (((hasDerivAt_const _ B).fun_div (hasDerivAt_id' _) (by positivity)).fun_mul ((hasDerivAt_id' _).div_const k).exp).log (by positivity)
  rw [hder.deriv]
  field_simp
  ring

end ConcentrationPolarisationAndSaltRejectionIn
